import Mathlib

/-!
# Oxide coverage of a sputtered titanium target from its emission line

A titanium target, sputtered in argon and oxygen, has the fraction th of its area covered with oxide. The uniform ion flux gi releases ym free Ti atoms per ion from metal and yc from oxide. These atoms (flux, per area and time) stop at distance s from the target and w from the substrate, then diffuse with coefficient D to both absorbing surfaces; z is the distance from the target. The Ti line divided by an argon line has intensity K times the Ti flux: sf0, sf1, sigf at coverage 0, 1, th, or a (metallic), b (poisoned), y (operating). The coverage calculated from a, b, y is cov; d is a common offset, an error of y, or a fractional rise of K. At constant discharge current, gm and gc are the electrons released per ion from metal and oxide, and app is the apparent coverage.
-/

open Real

namespace OxideCoverageOfASputteredTitanium

/-- The Ti density profiles on the target side and on the substrate side have the same value at the stopping plane z = s. -/
theorem density_branches_agree_at_stopping_plane (s w D flux : ℝ) (hs : 0 < s) (hw : 0 < w) (hD : 0 < D) (hflux : 0 < flux) :
    flux * w * s / (D * (s + w)) = flux * s * (s + w - s) / (D * (s + w)) := by
  ring

/-- For the two linear density profiles, the diffusion fluxes towards the target and towards the substrate add up to the supplied Ti flux. -/
theorem diffusion_fluxes_sum_to_supply (z s w D flux : ℝ) (hz : 0 < z) (hs : 0 < s) (hw : 0 < w) (hD : 0 < D) (hflux : 0 < flux) :
    D * deriv (fun z ↦ flux * w * z / (D * (s + w))) z - D * deriv (fun z ↦ flux * s * (s + w - z) / (D * (s + w))) z = flux := by
  have hder1 : HasDerivAt (fun z ↦ flux * w * z / (D * (s + w))) _ z :=
    ((hasDerivAt_id' _).const_mul (flux * w)).div_const (D * (s + w))
  have hder2 : HasDerivAt (fun z ↦ flux * s * (s + w - z) / (D * (s + w))) _ z :=
    (((hasDerivAt_id' _).const_sub (s + w)).const_mul (flux * s)).div_const (D * (s + w))
  rw [hder1.deriv, hder2.deriv]
  field_simp
  ring

/-- If the intensity is K times the Ti flux from the bare and covered parts, the drop from the metallic intensity divided by the full drop from metallic to poisoned equals the coverage. -/
theorem coverage_from_normalised_intensities (th K gi ym yc sf0 sf1 sigf : ℝ) (hth : 0 < th) (hK : 0 < K) (hgi : 0 < gi)
    (hym : 0 < ym) (hyc : 0 < yc) (hne : sf0 - sf1 ≠ 0)
    (esf0 : sf0 = K * gi * ((1 - 0) * ym + 0 * yc))
    (esf1 : sf1 = K * gi * ((1 - 1) * ym + 1 * yc))
    (esigf : sigf = K * gi * ((1 - th) * ym + th * yc)) :
    (sf0 - sigf) / (sf0 - sf1) = th := by
  subst esigf esf1 esf0
  grind

/-- Adding the same constant d to the metallic, poisoned and operating intensities leaves the calculated coverage unchanged. -/
theorem coverage_unchanged_by_common_offset (a b y d cov : ℝ) (ha : 0 < a) (hb : 0 < b) (hy : 0 < y) (hd : 0 < d) (hne : a - b ≠ 0)
    (hne1 : a + d - (b + d) ≠ 0) (ecov : cov = (a - y) / (a - b)) :
    (a + d - (y + d)) / (a + d - (b + d)) = cov := by
  subst ecov
  ring

/-- The derivative of the calculated coverage with respect to the metallic intensity a is (1 − cov)/(a − b). -/
theorem deriv_coverage_wrt_metallic_intensity (a b y cov : ℝ) (ha : 0 < a) (hb : 0 < b) (hy : 0 < y) (hne : a - b ≠ 0)
    (ecov : cov = (a - y) / (a - b)) :
    deriv (fun a ↦ (a - y) / (a - b)) a = (1 - cov) / (a - b) := by
  subst ecov
  have hder : HasDerivAt (fun a ↦ (a - y) / (a - b)) _ a :=
    ((hasDerivAt_id' _).sub_const y).fun_div ((hasDerivAt_id' _).sub_const b) hne
  rw [hder.deriv]
  field_simp

/-- The derivative of the calculated coverage with respect to the poisoned intensity b is cov/(a − b). -/
theorem deriv_coverage_wrt_poisoned_intensity (a b y cov : ℝ) (ha : 0 < a) (hb : 0 < b) (hy : 0 < y) (hne : a - b ≠ 0)
    (ecov : cov = (a - y) / (a - b)) :
    deriv (fun b ↦ (a - y) / (a - b)) b = cov / (a - b) := by
  subst ecov
  have hder : HasDerivAt (fun b ↦ (a - y) / (a - b)) _ b :=
    (hasDerivAt_const _ (a - y)).fun_div ((hasDerivAt_id' _).const_sub a) hne
  rw [hder.deriv]
  field_simp
  ring

/-- An error d of the operating intensity changes the calculated coverage by −d/(a − b). -/
theorem coverage_error_from_intensity_error (a b y d cov : ℝ) (ha : 0 < a) (hb : 0 < b) (hy : 0 < y) (hd : 0 < d) (hne : a - b ≠ 0)
    (ecov : cov = (a - y) / (a - b)) :
    (a - (y + d)) / (a - b) - cov = (-d) / (a - b) := by
  subst ecov
  ring

/-- If the operating intensity is recorded too high by the factor 1 + d while the old calibration values are kept, the coverage error is −d(a/(a − b) − cov). -/
theorem coverage_error_from_factor_drift (a b y d cov : ℝ) (ha : 0 < a) (hb : 0 < b) (hy : 0 < y) (hd : 0 < d) (hne : a - b ≠ 0)
    (ecov : cov = (a - y) / (a - b)) :
    (a - y * (1 + d)) / (a - b) - cov = (-d) * (a / (a - b) - cov) := by
  subst ecov
  ring

/-- The sum of the squared error weights 1, 1 − th and th equals 3/2 plus twice the squared distance of the coverage from 1/2. -/
theorem error_weight_sum_complete_square (th : ℝ) (hth : 0 < th) :
    1 + (1 - th) ^ 2 + th ^ 2 = 3 / 2 + 2 * (th - 1 / 2) ^ 2 := by
  ring

/-- The relation between apparent and true coverage at constant discharge current is solved for the true coverage, using only the two electron yields. -/
theorem true_coverage_from_apparent_coverage (th gm gc app : ℝ) (hth : 0 < th) (hgm : 0 < gm) (hgc : 0 < gc)
    (hne : 1 + gm + (gc - gm) * th ≠ 0) (hne1 : 1 + gc - (gc - gm) * app ≠ 0)
    (eapp : app = th * (1 + gc) / (1 + gm + (gc - gm) * th)) :
    app * (1 + gm) / (1 + gc - (gc - gm) * app) = th := by
  subst eapp
  grind

/-- At constant discharge current, the apparent coverage exceeds the true one by (gc − gm)·th·(1 − th) divided by 1 + gm + (gc − gm)·th. -/
theorem apparent_minus_true_coverage (th gm gc app : ℝ) (hth : 0 < th) (hgm : 0 < gm) (hgc : 0 < gc)
    (hne : 1 + gm + (gc - gm) * th ≠ 0)
    (eapp : app = th * (1 + gc) / (1 + gm + (gc - gm) * th)) :
    app - th = (gc - gm) * th * (1 - th) / (1 + gm + (gc - gm) * th) := by
  subst eapp
  grind

end OxideCoverageOfASputteredTitanium
